import Mathlib

/-!
# Line-edge roughness and dielectric life in the E-model

Two parallel metal lines at constant voltage V are separated by a dielectric space of mean width s. Line-edge roughness varies the width from segment to segment, and the structure fails with its first segment. Segment failures follow a Weibull distribution with slope B. The characteristic life of a segment is proportional to exp(−γV/width), where γ is the field acceleration factor.

The deviation of a segment's width from s is x, or u where the segment is wider than the mean. It is Gaussian with mean zero. The symbol k stands for BγV, and a for BγV/s². In exponent_complete_square, w is the standard deviation of the width. In spacing_variance_correlated_edges, w is the standard deviation of each single edge position, and rho is the positive correlation coefficient between the two facing edges.
-/

open Real

namespace LineEdgeRoughnessAndDielectricLife

/-- The derivative of the reciprocal width 1/(s + x) with respect to the deviation x, taken at x = 0, is −1/s². -/
theorem deriv_reciprocal_spacing_at_mean (s : ℝ) (hs : 0 < s) (hne : s + 0 ≠ 0) :
    deriv (fun x ↦ 1 / (s + x)) 0 = (-1) / s ^ 2 := by
  have hder : HasDerivAt (fun x ↦ 1 / (s + x)) _ 0 :=
    (hasDerivAt_const _ 1).fun_div ((hasDerivAt_id' _).const_add s) (by positivity)
  rw [hder.deriv]
  ring

/-- For a segment wider than the mean by u, the exponent k(1/(s + u) − 1/s) equals −(k/s²)u divided by 1 + u/s. -/
theorem reciprocal_spacing_exponent_eq (s k u : ℝ) (hs : 0 < s) (hk : 0 < k) (hu : 0 < u) :
    k * (1 / (s + u) - 1 / s) = (-(k / s ^ 2)) * u / (1 + u / s) := by
  field_simp
  ring

/-- The exponent −ax of the failure weight plus the Gaussian exponent −x²/(2w²) equals the exponent of a Gaussian of the same width centred at −aw², plus the constant a²w²/2. -/
theorem exponent_complete_square (x a w : ℝ) (ha : 0 < a) (hw : 0 < w) :
    (-a) * x - x ^ 2 / (2 * w ^ 2) = (-(x + a * w ^ 2) ^ 2) / (2 * w ^ 2) + a ^ 2 * w ^ 2 / 2 := by
  field_simp
  ring

/-- The variance of the spacing between two correlated edges, written as w²((rho − 1)² + (1 − rho²)), equals 2w²(1 − rho). -/
theorem spacing_variance_correlated_edges (w rho : ℝ) (hw : 0 < w) (hrho : 0 < rho) :
    w ^ 2 * ((rho - 1) ^ 2 + (1 - rho ^ 2)) = 2 * w ^ 2 * (1 - rho) := by
  ring

end LineEdgeRoughnessAndDielectricLife
